import Mathlib

/-!
# Prefactors of the Umklapp resistivity in a metal with a minimum Umklapp phonon wavevector

In a monovalent cubic metal with a spherical Fermi surface of radius k_F, electrons scatter from equilibrium phonons that share one sound speed ss. The electron distribution is a rigidly displaced Fermi sphere. Umklapp processes are counted around the Zs shortest reciprocal lattice vectors, of length Gs > 2k_F, and need a phonon wavevector of at least q_min = Gs − 2k_F.

Here ds = q_min/Gs, so k_F = (1 − ds)·Gs/2. The reduced temperature ts is k_BT/(hs·ss·q_min), with hs the reduced Planck constant. The electron mass is ms, the elementary charge es, the ion mass Ms, and vs the constant Fourier integral of the screened ion potential (energy times volume). The resistivity scale is rho0s = Zs·ms²·vs²·Gs²/(5π·es²·hs²·Ms·ss·ds·(1 − ds)³).
-/

open Real

namespace PrefactorsOfTheUmklappResistivityIn

/-- The constants in front of the dimensionless integral over phonon wavevectors in the Umklapp resistivity combine to rho0s/ts. -/
theorem umklapp_integral_prefactor_eq_rho0_div_t (Gs ms vs es hs Ms ss ts ds Zs rho0s : ℝ) (hGs : 0 < Gs) (hms : 0 < ms) (hvs : 0 < vs)
    (hes : 0 < es) (hhs : 0 < hs) (hMs : 0 < Ms) (hss : 0 < ss) (hts : 0 < ts) (hds : 0 < ds)
    (hZs : 0 < Zs) (hne : 5 * π * es ^ 2 * hs ^ 2 * Ms * ss * ds * (1 - ds) ^ 3 ≠ 0)
    (hne1 : 16 * π ^ 2 * es ^ 2 * hs ^ 3 * ((1 - ds) * Gs / 2) ^ 3 ≠ 0)
    (erho0s : rho0s = Zs * ms ^ 2 * vs ^ 2 * Gs ^ 2 / (5 * π * es ^ 2 * hs ^ 2 * Ms * ss * ds * (1 - ds) ^ 3)) :
    Zs * ms ^ 2 * vs ^ 2 / (16 * π ^ 2 * es ^ 2 * hs ^ 3 * ((1 - ds) * Gs / 2) ^ 3) * hs ^ 2 / (Ms * ts * hs * ss * ds * Gs) * 2 * π / (5 * Gs) * Gs ^ 7 = rho0s / ts := by
  subst erho0s
  field_simp
  ring

/-- The factor multiplying the exponential in the leading low-temperature Umklapp resistivity, 5·rho0s·ds³·(1 − ds)⁴·ts, equals 2·Zs·ms²·vs²·k_F·q_min·k_BT/(π·es²·hs³·Ms·ss²·Gs). -/
theorem low_temperature_umklapp_prefactor_in_physical_quantities (Gs ms vs es hs Ms ss ts ds Zs rho0s : ℝ) (hGs : 0 < Gs) (hms : 0 < ms) (hvs : 0 < vs)
    (hes : 0 < es) (hhs : 0 < hs) (hMs : 0 < Ms) (hss : 0 < ss) (hts : 0 < ts) (hds : 0 < ds)
    (hZs : 0 < Zs) (hne : 5 * π * es ^ 2 * hs ^ 2 * Ms * ss * ds * (1 - ds) ^ 3 ≠ 0)
    (erho0s : rho0s = Zs * ms ^ 2 * vs ^ 2 * Gs ^ 2 / (5 * π * es ^ 2 * hs ^ 2 * Ms * ss * ds * (1 - ds) ^ 3)) :
    5 * rho0s * ds ^ 3 * (1 - ds) ^ 4 * ts = 2 * Zs * ms ^ 2 * vs ^ 2 * ((1 - ds) * Gs / 2) * (ds * Gs) * (ts * hs * ss * ds * Gs) / (π * es ^ 2 * hs ^ 3 * Ms * ss ^ 2 * Gs) := by
  subst erho0s
  field_simp

end PrefactorsOfTheUmklappResistivityIn
